import Mathlib

/-!
# Damped Thomas–Fermi–Poisson iteration in a slab: error-energy factor and density response

In a slab of width L with fixed end potentials and constant permittivity, the electron density responds locally and linearly to the potential, with constant screening length λ. Density and potential are updated in turn, and a fraction om of each potential change is accepted. The symbol y stands for (L/(πλ))². The error e(x) of the potential has the energy ½∫(e′² + e²/λ²) dx. For 0 < om < 2/(1 + y), one cycle multiplies this energy by at most 1 − om(2 − om(1 + y)).

The density response is taken from a degenerate electron gas at zero temperature with one parabolic valley. En is its Fermi energy measured from the local band edge, and its density is a constant times (√En)³.
-/

open Real

namespace DampedThomasFermiPoissonIterationIn

/-- The factor that bounds the error energy after one cycle, 1 − om(2 − om(1 + y)), equals (1 − om)² + y·om². -/
theorem error_energy_factor_eq_sum_of_squares (y om : ℝ) (hy : 0 < y) (hom : 0 < om) :
    1 - om * (2 - om * (1 + y)) = (1 - om) ^ 2 + y * om ^ 2 := by
  ring

/-- The electron-gas density without its constant prefactor, (√En)³, has the derivative 3(√En)³/(2En) with respect to the Fermi energy En. -/
theorem deriv_electron_gas_density_wrt_fermi_energy (En : ℝ) (hEn : 0 < En) :
    deriv (fun En ↦ (√En) ^ 3) En = 3 * (√En) ^ 3 / (2 * En) := by
  have hder : HasDerivAt (fun En ↦ (√En) ^ 3) _ En :=
    ((hasDerivAt_id' _).sqrt (by positivity)).fun_pow 3
  rw [hder.deriv]
  grind

end DampedThomasFermiPoissonIterationIn
